import Mathlib

/-!
# Lateral drift regions: divergence of a radial field and figure of merit with series resistance

A lateral drift region conducts in the on-state with constant sheet conductance sg. In the off-state it is depleted and blocks with an in-plane field of constant magnitude Ek, the critical field. Two layouts occur. In a circular ring the field is radial, and x is the distance from the centre. In a rectangular strip, L is the drift length, so the blocking voltage is Ek · L. The strip has an additional series resistance, and rs is this resistance multiplied by the strip width. It also has an additional length le that blocks no voltage. The total resistance times the width is then L/sg + rs, and the total area per width is L + le. The figure of merit is the squared blocking voltage divided by the product of total resistance and total area.
-/

open Real

namespace LateralDriftRegionsDivergenceOfA

/-- For a radial field of constant magnitude Ek, the in-plane divergence at radius x has the magnitude Ek/x. -/
theorem divergence_of_constant_magnitude_radial_field (x Ek : ℝ) (hx : 0 < x) (hEk : 0 < Ek) :
    deriv (fun x ↦ x * Ek) x / x = Ek / x := by
  have hder : HasDerivAt (fun x ↦ x * Ek) _ x :=
    (hasDerivAt_id' _).mul_const Ek
  rw [hder.deriv]
  ring

/-- The figure of merit of the strip, based on total resistance and total area, equals sg · Ek² divided by the resistance factor 1 + rs · sg/L and the area factor 1 + le/L. -/
theorem figure_of_merit_with_series_resistance_and_extra_length (L sg Ek rs le : ℝ) (hL : 0 < L) (hsg : 0 < sg) (hEk : 0 < Ek) (hrs : 0 < rs)
    (hle : 0 < le) :
    (Ek * L) ^ 2 / ((L / sg + rs) * (L + le)) = sg * Ek ^ 2 / ((1 + rs * sg / L) * (1 + le / L)) := by
  field_simp

end LateralDriftRegionsDivergenceOfA
